import Mathlib

/-!
# Butterworth–Van Dyke resonator: susceptance and load pulling

A piezoelectric plate near one thickness mode is modelled by a capacitance ca in parallel with a series arm of resistance ra, inductance la and capacitance cb. The angular frequency is w, and w0 = 1/√(la·cb) is the series-resonance angular frequency of the arm. The quality factor is q = w0·la/ra, the squared frequency ratio is sa = w²/w0², and xa = w·la − 1/(w·cb) is the reactance of the arm.

For load pulling, the resonator is taken as lossless (no ra) and a load capacitance cl is placed in series with it. Here wl2 is the square of the loaded angular frequency, and w0²·(1 + cb/ca) is the square of the antiresonance angular frequency.
-/

open Real

namespace ButterworthVanDykeResonatorSusceptanceAnd

/-- The susceptance of the lossy resonator, multiplied by (ra² + xa²)·w·cb²/ca, equals sa/q² + (sa − 1)² − (cb/ca)·(sa − 1). -/
theorem scaled_susceptance_eq_quadratic_in_squared_frequency_ratio (w w0 ca cb q ra sa la xa : ℝ) (hw : 0 < w) (hw0 : 0 < w0) (hca : 0 < ca) (hcb : 0 < cb)
    (hq : 0 < q) (era : ra = 1 / (q * w0 * cb)) (esa : sa = w ^ 2 / w0 ^ 2)
    (ela : la = 1 / (w0 ^ 2 * cb)) (exa : xa = w * la - 1 / (w * cb)) :
    (w * ca * (ra ^ 2 + xa ^ 2) - xa) * w * cb ^ 2 / ca = sa / q ^ 2 + (sa - 1) ^ 2 - cb / ca * (sa - 1) := by
  subst exa ela esa era
  field_simp

/-- At the squared angular frequency wl2 = w0²·(1 + cb/(ca + cl)), the reactance of the lossless resonator times the angular frequency equals 1/cl. The reactances of the resonator and the series load capacitor therefore add to zero there. -/
theorem resonator_reactance_cancels_load_at_loaded_frequency (w0 ca cb cl wl2 : ℝ) (hw0 : 0 < w0) (hca : 0 < ca) (hcb : 0 < cb) (hcl : 0 < cl)
    (hne : ca * (w0 ^ 2 * (1 + cb / ca) - wl2) ≠ 0)
    (ewl2 : wl2 = w0 ^ 2 * (1 + cb / (ca + cl))) :
    (wl2 - w0 ^ 2) / (ca * (w0 ^ 2 * (1 + cb / ca) - wl2)) = 1 / cl := by
  subst ewl2
  grind

end ButterworthVanDykeResonatorSusceptanceAnd
